import Mathlib

/-!
# Thickness spread in powder atomic layer deposition: between particles and on one particle

Identical smooth spheres are coated by atomic layer deposition for nn cycles. In each cycle a particle is exposed with probability pp. On an exposed particle, each of its mm equal-area patches grows by thickness gg with probability qq. Exposures and patch reactions are independent.

The following expressions for this model are taken as given. The variance of a single patch's thickness is nn·gg²·pp·qq·(1 − pp·qq). The particle-to-particle variance of a particle's mean thickness is nn·gg²·[pp·(1 − pp)·qq² + pp·qq·(1 − qq)/mm]. The mean-square roughness, the expected variance of thickness over one particle's patches, is nn·gg²·pp·qq·(1 − qq)·(1 − 1/mm). The theorems are algebraic identities for these expressions, with the symbols treated as positive real numbers.
-/

open Real

namespace ThicknessSpreadInPowderAtomicLayer

/-- The particle-to-particle variance and the mean-square roughness add up to the variance of a single patch's thickness, nn·gg²·pp·qq·(1 − pp·qq). -/
theorem particle_variance_add_roughness_sq_eq_patch_variance (pp qq nn gg mm : ℝ) (hpp : 0 < pp) (hqq : 0 < qq) (hnn : 0 < nn) (hgg : 0 < gg)
    (hmm : 0 < mm) :
    nn * gg ^ 2 * (pp * (1 - pp) * qq ^ 2 + pp * qq * (1 - qq) / mm) + nn * gg ^ 2 * pp * qq * (1 - qq) * (1 - 1 / mm) = nn * gg ^ 2 * pp * qq * (1 - pp * qq) := by
  ring

/-- When every patch of an exposed particle grows (qq = 1), the particle-to-particle variance reduces to nn·gg²·pp·(1 − pp), independent of the patch count mm. -/
theorem particle_variance_when_every_exposed_patch_grows (pp nn gg mm : ℝ) (hpp : 0 < pp) (hnn : 0 < nn) (hgg : 0 < gg) (hmm : 0 < mm) :
    nn * gg ^ 2 * (pp * (1 - pp) * 1 ^ 2 + pp * 1 * (1 - 1) / mm) = nn * gg ^ 2 * pp * (1 - pp) := by
  ring

/-- When every particle is exposed in every cycle (pp = 1), the particle-to-particle variance reduces to nn·gg²·qq·(1 − qq) divided by the patch count mm. -/
theorem particle_variance_when_every_particle_is_exposed (qq nn gg mm : ℝ) (hqq : 0 < qq) (hnn : 0 < nn) (hgg : 0 < gg) (hmm : 0 < mm) :
    nn * gg ^ 2 * (1 * (1 - 1) * qq ^ 2 + 1 * qq * (1 - qq) / mm) = nn * gg ^ 2 * qq * (1 - qq) / mm := by
  ring

end ThicknessSpreadInPowderAtomicLayer
